import Mathlib

/-!
# Second-order levels of an anharmonic oscillator in terms of potential derivatives

An anharmonic bond stretch has the Hamiltonian H = (w/2)(p² + q²) + k₃q³ + k₄q⁴, with dimensionless coordinate q and momentum p. To second order its levels are E = w·n + X·n² + C, where n = v + 1/2, v is the vibrational quantum number, X = (3/2)k₄ − (15/4)k₃²/w and C = (3/8)k₄ − (7/16)k₃²/w. These formulas are taken as given.

In the theorems, w is the harmonic wavenumber, and p3 and p4 are the third and fourth derivatives of the potential with respect to q at q = 0, so that k₃ = p3/6 and k₄ = p4/24. All energies are expressed as wavenumbers, and w, p3 and p4 are assumed positive.
-/

open Real

namespace SecondOrderLevelsOfAnAnharmonic

/-- With k₃ = p3/6 and k₄ = p4/24 inserted, the coefficient X of n² equals p4/16 − 5·p3²/(48·w). -/
theorem quadratic_level_coefficient_in_potential_derivatives (w p3 p4 : ℝ) (hw : 0 < w) (hp3 : 0 < p3) (hp4 : 0 < p4) :
    3 / 2 * p4 / 24 - 15 / 4 * (p3 / 6) ^ 2 / w = p4 / 16 - 5 * p3 ^ 2 / (48 * w) := by
  ring

/-- With k₃ = p3/6 and k₄ = p4/24 inserted, the level-independent term C equals p4/64 − 7·p3²/(576·w). -/
theorem constant_level_term_in_potential_derivatives (w p3 p4 : ℝ) (hw : 0 < w) (hp3 : 0 < p3) (hp4 : 0 < p4) :
    3 / 8 * p4 / 24 - 7 / 16 * (p3 / 6) ^ 2 / w = p4 / 64 - 7 * p3 ^ 2 / (576 * w) := by
  ring

end SecondOrderLevelsOfAnAnharmonic
